import Mathlib

/-!
# Feedback balance of threshold and kinetic energy in minima hopping

Minima hopping accepts a candidate minimum if its energy minus the current one is below a threshold D. Acceptance multiplies D by a₁<1, rejection by a₂>1. Here u = −ln a₁, v = ln a₂, and f = v/(u+v) is the target accepted fraction. Energy differences are assumed independent draws from a fixed distribution, giving acceptance probability p at threshold D. Let D* be the threshold where p=f, y = ln(D/D*), and g = dp/dy at y=0. The linearised model takes p = f+g·y.

Each escape attempt multiplies the kinetic energy by b₁>1, b₂>1 or b₃<1 when it ends in the same, another already known, or a new minimum, respectively. Here l1 = ln b₁, l2 = ln b₂, l3 = −ln b₃, and r is the share of same-minimum outcomes among attempts that find no new minimum.
-/

open Real

namespace FeedbackBalanceOfThresholdAndKinetic

/-- If ln D changes by −u with probability p and by +v otherwise, its mean step is (u+v)(f − p), where f = v/(u+v). -/
theorem mean_log_threshold_step (u v p : ℝ) (hu : 0 < u) (hv : 0 < v) (hp : 0 < p) :
    (-u) * p + v * (1 - p) = (u + v) * (v / (u + v) - p) := by
  field_simp
  ring

/-- With acceptance probability f + g·y, one decision takes y to y − u or y + v with mean value (1 − (u+v)g)·y. -/
theorem linearised_mean_after_one_decision (u v g y : ℝ) (hu : 0 < u) (hv : 0 < v) (hg : 0 < g) :
    (v / (u + v) + g * y) * (y - u) + (1 - v / (u + v) - g * y) * (y + v) = (1 - (u + v) * g) * y := by
  field_simp
  ring

/-- With acceptance probability f + g·y, the mean square of ln(D/D*) after one decision starting from y is (1 − 2(u+v)g)·y² + uv + g(u² − v²)·y. -/
theorem linearised_second_moment_after_one_decision (u v g y : ℝ) (hu : 0 < u) (hv : 0 < v) (hg : 0 < g) :
    (v / (u + v) + g * y) * (y - u) ^ 2 + (1 - v / (u + v) - g * y) * (y + v) ^ 2 = (1 - 2 * (u + v) * g) * y ^ 2 + u * v + g * (u ^ 2 - v ^ 2) * y := by
  field_simp
  ring

/-- The product uv of the two logarithmic step sizes equals f(1 − f)(u+v)², where f = v/(u+v). -/
theorem step_product_in_terms_of_target_fraction (u v : ℝ) (hu : 0 < u) (hv : 0 < v) :
    u * v = v / (u + v) * (1 - v / (u + v)) * (u + v) ^ 2 := by
  field_simp
  ring

/-- Let B = r·l1 + (1 − r)·l2, the mean step of the logarithm of the kinetic energy over attempts that find no new minimum, with B + l3 ≠ 0. The fraction P = B/(B + l3) of attempts finding a new minimum satisfies the balance (1 − P)·B = l3·P. -/
theorem new_minimum_fraction_balances_log_kinetic_energy (l1 l2 l3 r : ℝ) (hl1 : 0 < l1) (hl2 : 0 < l2) (hl3 : 0 < l3) (hr : 0 < r)
    (hne : r * l1 + (1 - r) * l2 + l3 ≠ 0) :
    (1 - (r * l1 + (1 - r) * l2) / (r * l1 + (1 - r) * l2 + l3)) * (r * l1 + (1 - r) * l2) = l3 * (r * l1 + (1 - r) * l2) / (r * l1 + (1 - r) * l2 + l3) := by
  field_simp
  ring

end FeedbackBalanceOfThresholdAndKinetic
